import Mathlib

/-!
# Optimum filler fraction of a yield-limited thermal paste

A paste with isothermal spherical filler (volume fraction f, jamming fraction fj) is squeezed at fixed load under a rigid circular die of radius aa until flow stops at thickness hh. With yield stress ty, the pressure above ambient at distance sr from the axis is then 2·ty·(aa−sr)/hh.

Filler is added in infinitesimal batches, each replacing a volume share dl of a uniform medium of conductivity ka. Integration gives the conductivity ka/(1−f)³, where ka now denotes the conductivity of the unfilled matrix.

The yield stress, and hence the thickness, is assumed proportional to (1−f/fj)^(−p), with exponent p > 0. The bulk thermal resistance R of a unit area is thickness over conductivity. Relative to the unfilled value R₀, it is R/R₀ = (1−f)³·(1−f/fj)^(−p). With xx = fj−f and ww = 1−fj, this becomes fj·(xx+ww)³/xx for p = 1.
-/

open Real

namespace OptimumFillerFractionOfAYield

/-- The conductivity after one batch, k_new = ka·(1+2·dl)/(1−dl), satisfies the dipole relation (k_new−ka)/(k_new+2·ka) = dl. -/
theorem batch_conductivity_satisfies_dipole_relation (ka dl : ℝ) (hka : 0 < ka) (hdl : 0 < dl)
    (hne : ka * (1 + 2 * dl) / (1 - dl) + 2 * ka ≠ 0) (hne1 : 1 - dl ≠ 0) :
    (ka * (1 + 2 * dl) / (1 - dl) - ka) / (ka * (1 + 2 * dl) / (1 - dl) + 2 * ka) = dl := by
  field_simp
  ring

/-- The derivative of the conductivity after one batch with respect to the share dl equals 3·ka at dl = 0. -/
theorem batch_conductivity_slope_at_zero_share (ka : ℝ) (hka : 0 < ka) :
    deriv (fun dl ↦ ka * (1 + 2 * dl) / (1 - dl)) 0 = 3 * ka := by
  have hder : HasDerivAt (fun dl ↦ ka * (1 + 2 * dl) / (1 - dl)) _ 0 :=
    ((((hasDerivAt_id' _).const_mul 2).const_add 1).const_mul ka).fun_div ((hasDerivAt_id' _).const_sub 1) (by positivity)
  rw [hder.deriv]
  ring

/-- The logarithm of the paste conductivity ka/(1−f)³ has the derivative 3/(1−f) with respect to f. -/
theorem log_conductivity_growth_rate (ka f : ℝ) (hka : 0 < ka) (hf : 0 < f) (hne : (1 - f) ^ 3 ≠ 0) (hne1 : 1 - f ≠ 0) :
    deriv (fun f ↦ log (ka / (1 - f) ^ 3)) f = 3 / (1 - f) := by
  have hder : HasDerivAt (fun f ↦ log (ka / (1 - f) ^ 3)) _ f :=
    ((hasDerivAt_const _ ka).fun_div (((hasDerivAt_id' _).const_sub 1).fun_pow 3) hne).log (by positivity)
  rw [hder.deriv]
  field_simp
  ring

/-- The conical pressure profile q = 2·ty·(aa−sr)/hh satisfies the radial force balance −hh·dq/d(sr) = 2·ty, in which the shear stress at each wall equals the yield stress. -/
theorem conical_pressure_satisfies_force_balance (sr aa hh ty : ℝ) (hsr : 0 < sr) (haa : 0 < aa) (hhh : 0 < hh) (hty : 0 < ty) :
    (-hh) * deriv (fun sr ↦ 2 * ty * (aa - sr) / hh) sr = 2 * ty := by
  have hder : HasDerivAt (fun sr ↦ 2 * ty * (aa - sr) / hh) _ sr :=
    (((hasDerivAt_id' _).const_sub aa).const_mul (2 * ty)).div_const hh
  rw [hder.deriv]
  field_simp

/-- For p = 1, the derivative of R/R₀ with respect to f equals 1/fj − 3 at f = 0. -/
theorem resistance_slope_at_zero_filler (fj : ℝ) (hfj : 0 < fj) (hne : 1 - 0 / fj ≠ 0) :
    deriv (fun f ↦ (1 - f) ^ 3 / (1 - f / fj)) 0 = 1 / fj - 3 := by
  have hder : HasDerivAt (fun f ↦ (1 - f) ^ 3 / (1 - f / fj)) _ 0 :=
    (((hasDerivAt_id' _).const_sub 1).fun_pow 3).fun_div (((hasDerivAt_id' _).div_const fj).const_sub 1) (by positivity)
  rw [hder.deriv]
  ring

/-- The function (xx+ww)³/xx, which is R/(fj·R₀) for p = 1, has the derivative (xx+ww)²·(2·xx−ww)/xx² with respect to the distance from jamming xx. -/
theorem resistance_derivative_in_distance_from_jamming (xx ww : ℝ) (hxx : 0 < xx) (hww : 0 < ww) :
    deriv (fun xx ↦ (xx + ww) ^ 3 / xx) xx = (xx + ww) ^ 2 * (2 * xx - ww) / xx ^ 2 := by
  have hder : HasDerivAt (fun xx ↦ (xx + ww) ^ 3 / xx) _ xx :=
    (((hasDerivAt_id' _).add_const ww).fun_pow 3).fun_div (hasDerivAt_id' _) (by positivity)
  rw [hder.deriv]
  ring

/-- The cubic (xx+ww)³ − (27/4)·ww²·xx factors as (xx−ww/2)²·(xx+4·ww). -/
theorem cubic_factorisation_about_optimum (xx ww : ℝ) (hxx : 0 < xx) (hww : 0 < ww) :
    (xx + ww) ^ 3 - 27 * ww ^ 2 * xx / 4 = (xx - ww / 2) ^ 2 * (xx + 4 * ww) := by
  ring

/-- For p = 1, the difference between R/R₀ and (27/4)·fj·(1−fj)² equals fj·(f−f*)²·[1 + 4·(1−fj)/(fj−f)], where f* = (3·fj−1)/2. -/
theorem excess_resistance_about_optimum (f fj : ℝ) (hf : 0 < f) (hfj : 0 < fj) (hne : 1 - f / fj ≠ 0) (hne1 : fj - f ≠ 0) :
    (1 - f) ^ 3 / (1 - f / fj) - 27 * fj * (1 - fj) ^ 2 / 4 = fj * (f - (3 * fj - 1) / 2) ^ 2 * (1 + 4 * (1 - fj) / (fj - f)) := by
  field_simp
  ring

/-- The difference (1−f/fj) − (1−f)³ between the two sides of the break-even condition R = R₀ for p = 1 factors into f times the quadratic f² − 3·f + 3 − 1/fj. -/
theorem break_even_cubic_factorisation (f fj : ℝ) (hf : 0 < f) (hfj : 0 < fj) :
    1 - f / fj - (1 - f) ^ 3 = f * (f ^ 2 - 3 * f + 3 - 1 / fj) := by
  ring

/-- The expression (3−p)·f − (3·fj−p), which is the numerator of d(ln R)/df, takes the value p·(1−fj) at f = fj. -/
theorem log_resistance_slope_numerator_at_jamming (fj p : ℝ) (hfj : 0 < fj) (hp : 0 < p) :
    (3 - p) * fj - (3 * fj - p) = p * (1 - fj) := by
  ring

/-- At f = (3·fj−p)/(3−p), the relative growth rate of the conductivity, 3/(1−f), equals (3−p)/(1−fj). -/
theorem conductivity_growth_rate_at_stationary_fraction (fj p : ℝ) (hfj : 0 < fj) (hp : 0 < p) (hne : 1 - (3 * fj - p) / (3 - p) ≠ 0)
    (hne1 : 3 - p ≠ 0) (hne2 : 1 - fj ≠ 0) :
    3 / (1 - (3 * fj - p) / (3 - p)) = (3 - p) / (1 - fj) := by
  grind

/-- At f = (3·fj−p)/(3−p), the relative growth rate of the thickness, p/(fj−f), equals (3−p)/(1−fj). -/
theorem thickness_growth_rate_at_stationary_fraction (fj p : ℝ) (hfj : 0 < fj) (hp : 0 < p) (hne : fj - (3 * fj - p) / (3 - p) ≠ 0)
    (hne1 : 3 - p ≠ 0) (hne2 : 1 - fj ≠ 0) :
    p / (fj - (3 * fj - p) / (3 - p)) = (3 - p) / (1 - fj) := by
  grind

end OptimumFillerFractionOfAYield
